import Mathlib

/-!
# Influence of the opposite half-gate in a memory hole with a split word line

A cylindrical memory hole of radius a is surrounded by a word line split into two equal half-cylinder gates. The gates are long along the axis, the slits between them have zero width, and the hole has uniform permittivity and contains no charge. The channel potential is read at distance s from the axis, in the direction of the middle of one gate. The weight of the opposite gate is the derivative of this potential with respect to that gate's potential, with the nearer gate's potential held fixed. It is taken here as 1/2 − (2/π)·arctan(s/a). The length d = a − s is the radial gap between channel and gate.
-/

open Real

namespace InfluenceOfTheOppositeHalfGate

/-- At fixed hole radius, the derivative of the opposite gate's weight with respect to the channel radius s is −(2/π)·a/(a² + s²). -/
theorem deriv_opposite_gate_weight_channel_radius (a s : ℝ) (ha : 0 < a) (hs : 0 < s) :
    deriv (fun s ↦ 1 / 2 - 2 / π * arctan (s / a)) s = (-(2 / π)) * a / (a ^ 2 + s ^ 2) := by
  have hder : HasDerivAt (fun s ↦ 1 / 2 - 2 / π * arctan (s / a)) _ s :=
    (((hasDerivAt_id' _).div_const a).arctan.const_mul (2 / π)).const_sub (1 / 2)
  rw [hder.deriv]
  field_simp

/-- At fixed channel radius, the derivative of the opposite gate's weight with respect to the hole radius a is (2/π)·s/(a² + s²). -/
theorem deriv_opposite_gate_weight_hole_radius_fixed_channel (a s : ℝ) (ha : 0 < a) (hs : 0 < s) :
    deriv (fun a ↦ 1 / 2 - 2 / π * arctan (s / a)) a = 2 / π * s / (a ^ 2 + s ^ 2) := by
  have hder : HasDerivAt (fun a ↦ 1 / 2 - 2 / π * arctan (s / a)) _ a :=
    (((hasDerivAt_const _ s).fun_div (hasDerivAt_id' _) (by positivity)).arctan.const_mul (2 / π)).const_sub (1 / 2)
  rw [hder.deriv]
  field_simp
  ring

/-- At fixed gap d between channel and gate, the derivative of the opposite gate's weight with respect to the hole radius a is −(2/π)·d/(a² + (a − d)²). -/
theorem deriv_opposite_gate_weight_hole_radius_fixed_gap (a d : ℝ) (ha : 0 < a) (hd : 0 < d) (hne : a ^ 2 + (a - d) ^ 2 ≠ 0) :
    deriv (fun a ↦ 1 / 2 - 2 / π * arctan ((a - d) / a)) a = (-(2 / π)) * d / (a ^ 2 + (a - d) ^ 2) := by
  have hder : HasDerivAt (fun a ↦ 1 / 2 - 2 / π * arctan ((a - d) / a)) _ a :=
    ((((hasDerivAt_id' _).sub_const d).fun_div (hasDerivAt_id' _) (by positivity)).arctan.const_mul (2 / π)).const_sub (1 / 2)
  rw [hder.deriv]
  field_simp
  ring

end InfluenceOfTheOppositeHalfGate
